import Mathlib

/-!
# Oxygen leak tolerance of a metal in a hydrogen–steam mixture

A hydrogen–steam mixture with molar ratio q = H₂O/H₂ takes up a leak of x moles of O₂ per mole of H₂ supplied. The gases are ideal, and all leaked oxygen burns to water, so the ratio becomes (q + 2x)/(1 − 2x). The gas then acts as a reservoir for a metal cell that is either reduced or holds one oxygen atom. At the ratio r = H₂O/H₂ these levels have the weights 1 and r/qc, where qc is the ratio at which both are equally probable. The leak tolerance is (qc − q)/(2(1 + qc)). The number n counts portions of 5 H₂ + 1 H₂O that share one O₂ molecule. The symbol d is the free energy released per oxygen atom when the metal takes oxygen from water at equal partial pressures of H₂O and H₂, divided by kB·T, so that qc = exp(−d).
-/

open Real

namespace OxygenLeakToleranceOfAMetal

/-- The derivative of the steam-to-hydrogen ratio after burning with respect to the leak x is 2(1 + q)/(1 − 2x)². -/
theorem deriv_steam_ratio_wrt_leak (q x : ℝ) (hq : 0 < q) (hx : 0 < x) (hne : 1 - 2 * x ≠ 0) (hne1 : (1 - 2 * x) ^ 2 ≠ 0) :
    deriv (fun x ↦ (q + 2 * x) / (1 - 2 * x)) x = 2 * (1 + q) / (1 - 2 * x) ^ 2 := by
  have hder : HasDerivAt (fun x ↦ (q + 2 * x) / (1 - 2 * x)) _ x :=
    (((hasDerivAt_id' _).const_mul 2).const_add q).fun_div (((hasDerivAt_id' _).const_mul 2).const_sub 1) hne
  rw [hder.deriv]
  ring

/-- For q = 1/5 and a leak of 1/(5n), the steam-to-hydrogen ratio after burning is (n + 2)/(5n − 2). -/
theorem steam_ratio_of_n_portions_with_one_oxygen_molecule (n : ℝ) (hn : 0 < n) (hne : 1 - 2 / (5 * n) ≠ 0) (hne1 : 5 * n - 2 ≠ 0) :
    (1 / 5 + 2 / (5 * n)) / (1 - 2 / (5 * n)) = (n + 2) / (5 * n - 2) := by
  field_simp

/-- The derivative of the logarithm of the summed weights 1 + r/qc with respect to r, multiplied by r, is the oxidised fraction r/(r + qc). -/
theorem oxidised_fraction_from_log_sum_of_weights (qc r : ℝ) (hqc : 0 < qc) (hr : 0 < r) :
    r * deriv (fun r ↦ log (1 + r / qc)) r = r / (r + qc) := by
  have hder : HasDerivAt (fun r ↦ log (1 + r / qc)) _ r :=
    (((hasDerivAt_id' _).div_const qc).const_add 1).log (by positivity)
  rw [hder.deriv]
  field_simp
  ring

/-- With the ratio after burning inserted for r, the oxidised fraction r/(r + qc) becomes (q + 2x)/(q + 2x + qc(1 − 2x)). -/
theorem oxidised_fraction_in_terms_of_leak (q qc x : ℝ) (hq : 0 < q) (hqc : 0 < qc) (hx : 0 < x)
    (hne : (q + 2 * x) / (1 - 2 * x) + qc ≠ 0) (hne1 : 1 - 2 * x ≠ 0)
    (hne2 : q + 2 * x + qc * (1 - 2 * x) ≠ 0) :
    (q + 2 * x) / (1 - 2 * x) / ((q + 2 * x) / (1 - 2 * x) + qc) = (q + 2 * x) / (q + 2 * x + qc * (1 - 2 * x)) := by
  field_simp

/-- The water fraction qc/(1 + qc) at the threshold minus the water fraction q/(1 + q) of the supplied gas, multiplied by (1 + q)/2, equals the leak tolerance. -/
theorem leak_tolerance_from_water_fractions (q qc : ℝ) (hq : 0 < q) (hqc : 0 < qc) :
    (1 + q) * (qc / (1 + qc) - q / (1 + q)) / 2 = (qc - q) / (2 * (1 + qc)) := by
  field_simp
  ring

/-- When the leak equals the tolerance (qc − q)/(2(1 + qc)), the oxidised fraction of the cell is 1/2. -/
theorem oxidised_fraction_eq_half_at_leak_tolerance (q qc : ℝ) (hq : 0 < q) (hqc : 0 < qc)
    (hne : q + 2 * ((qc - q) / (2 * (1 + qc))) + qc * (1 - 2 * ((qc - q) / (2 * (1 + qc)))) ≠ 0) :
    (q + 2 * ((qc - q) / (2 * (1 + qc)))) / (q + 2 * ((qc - q) / (2 * (1 + qc))) + qc * (1 - 2 * ((qc - q) / (2 * (1 + qc))))) = 1 / 2 := by
  grind

/-- With qc = exp(−d) and q held fixed, the derivative of the leak tolerance with respect to d is −(1 + q)exp(−d)/(2(1 + exp(−d))²). -/
theorem deriv_leak_tolerance_wrt_reduced_free_energy (q d : ℝ) (hq : 0 < q) (hd : 0 < d) :
    deriv (fun d ↦ (exp (-d) - q) / (2 * (1 + exp (-d)))) d = (-(1 + q)) * exp (-d) / (2 * (1 + exp (-d)) ^ 2) := by
  have hder : HasDerivAt (fun d ↦ (exp (-d) - q) / (2 * (1 + exp (-d)))) _ d :=
    ((hasDerivAt_id' _).fun_neg.exp.sub_const q).fun_div (((hasDerivAt_id' _).fun_neg.exp.const_add 1).const_mul 2) (by positivity)
  rw [hder.deriv]
  field_simp
  ring

end OxygenLeakToleranceOfAMetal
